import Mathlib

/-!
# Decay length of a sputtered Sb tail in Si with surface segregation

A dilute Sb profile in Si is sputtered with Ar⁺. A mixed zone of constant thickness w moves inward with the surface, and no Sb enters it from below. The zone consists of an outermost layer of thickness a and a remainder of thickness b, each with a uniform Sb concentration. Segregation holds the ratio K of the concentration in the outermost layer to that in the remainder constant. L is the decay length of the tail, the eroded depth over which the surface concentration falls by a factor e. Its formula in this model, L = a + (w − a)/K, is a premise here. Mistaking K for the ratio of the surface concentration to the mean concentration of the whole zone would give the decay length w/K instead.
-/

open Real

namespace DecayLengthOfASputteredSb

/-- The decay length minus the thickness of the mixed zone equals the thickness below the outermost layer, w − a, times (1/K − 1). -/
theorem decay_length_sub_zone_thickness (a b K w L : ℝ) (ha : 0 < a) (hb : 0 < b) (hK : 0 < K) (ew : w = a + b)
    (eL : L = a + (w - a) / K) :
    L - w = (w - a) * (1 / K - 1) := by
  subst eL ew
  ring

/-- The decay length L minus the mistaken value w/K equals the thickness of the outermost layer times (1 − 1/K). -/
theorem decay_length_sub_mistaken_decay_length (a b K w L : ℝ) (ha : 0 < a) (hb : 0 < b) (hK : 0 < K) (ew : w = a + b)
    (eL : L = a + (w - a) / K) :
    L - w / K = a * (1 - 1 / K) := by
  subst eL ew
  ring

end DecayLengthOfASputteredSb
